import Mathlib

/-!
# Frumkin-corrected reduction of an anion: current slope and electrode parameters

A dilute anion of charge number −zs is reduced irreversibly, in first order, at the outer Helmholtz plane of an electrode in a 1:1 electrolyte. The model combines the Frumkin rate law with a constant Helmholtz capacitance Hh and a Gouy–Chapman diffuse layer, without specific adsorption. Here al is the transfer coefficient, k = F/(RT), Cz the diffuse-layer capacitance at zero charge, and p the potential at the plane relative to the bulk solution. Both capacitances are per area. The electrode potential E, measured from the potential of zero charge, is p + (2Cz/(k·Hh)) sinh(kp/2).

The current magnitude |j| has its maximum at p = 2u/k and its minimum at p = −2u/k. Their separation in E, multiplied by k, is w. Further, r = Cz/Hh, ax is the transfer coefficient expressed through the extremum condition, gc = Hh/Cz and ga = al/zs.
-/

open Real

namespace FrumkinCorrectedReductionOfAnAnion

/-- For p > 0, the reciprocal of the derivative of E with respect to p equals the Helmholtz capacitance divided by the sum of the Helmholtz capacitance and the diffuse-layer capacitance Cz cosh(kp/2). -/
theorem outer_plane_potential_slope_eq_capacitance_ratio (k Cz Hh p : ℝ) (hk : 0 < k) (hCz : 0 < Cz) (hHh : 0 < Hh) (hp : 0 < p)
    (hne : deriv (fun p ↦ p + 2 * Cz / (k * Hh) * sinh (k * p / 2)) p ≠ 0) :
    1 / deriv (fun p ↦ p + 2 * Cz / (k * Hh) * sinh (k * p / 2)) p = Hh / (Hh + Cz * cosh (k * p / 2)) := by
  have hder : HasDerivAt (fun p ↦ p + 2 * Cz / (k * Hh) * sinh (k * p / 2)) _ p :=
    (hasDerivAt_id' _).fun_add ((((hasDerivAt_id' _).const_mul k).div_const 2).sinh.const_mul (2 * Cz / (k * Hh)))
  rw [hder.deriv]
  field_simp

/-- For p > 0, the slope of ln|j| against E, taken as the ratio of their derivatives with respect to p, is −k[al − (al + zs)Hh/(Hh + Cz cosh(kp/2))]. -/
theorem log_current_slope_of_frumkin_rate (al zs k Cz Hh p : ℝ) (hal : 0 < al) (hzs : 0 < zs) (hk : 0 < k) (hCz : 0 < Cz)
    (hHh : 0 < Hh) (hp : 0 < p)
    (hne : deriv (fun p ↦ p + 2 * Cz / (k * Hh) * sinh (k * p / 2)) p ≠ 0) :
    deriv (fun p ↦ (-k) * (al * (p + 2 * Cz / (k * Hh) * sinh (k * p / 2)) + ((-zs) - al) * p)) p / deriv (fun p ↦ p + 2 * Cz / (k * Hh) * sinh (k * p / 2)) p = (-k) * (al - (al + zs) * Hh / (Hh + Cz * cosh (k * p / 2))) := by
  have hder1 : HasDerivAt (fun p ↦ (-k) * (al * (p + 2 * Cz / (k * Hh) * sinh (k * p / 2)) + ((-zs) - al) * p)) _ p :=
    ((((hasDerivAt_id' _).fun_add ((((hasDerivAt_id' _).const_mul k).div_const 2).sinh.const_mul (2 * Cz / (k * Hh)))).const_mul al).fun_add ((hasDerivAt_id' _).const_mul ((-zs) - al))).const_mul (-k)
  have hder2 : HasDerivAt (fun p ↦ p + 2 * Cz / (k * Hh) * sinh (k * p / 2)) _ p :=
    (hasDerivAt_id' _).fun_add ((((hasDerivAt_id' _).const_mul k).div_const 2).sinh.const_mul (2 * Cz / (k * Hh)))
  rw [hder1.deriv, hder2.deriv]
  field_simp
  ring

/-- With the transfer coefficient set by the extremum condition ax = zs/(r cosh u), the model's expression for the logarithm of the ratio of maximum to minimum current magnitude reduces to 4zs(u − tanh u). -/
theorem log_current_ratio_at_extrema (u zs r ax : ℝ) (hu : 0 < u) (hzs : 0 < zs) (hr : 0 < r) (eax : ax = zs / (r * cosh u)) :
    (-ax) * (4 * u + 4 * r * sinh u) + 4 * (ax + zs) * u = 4 * zs * (u - tanh u) := by
  subst eax
  simp only [Real.sinh_eq, Real.cosh_eq, Real.tanh_eq_sinh_div_cosh]
  field_simp
  ring

/-- For ga = tanh u/(w/4 − u), the relative change of ga per unit change of the scaled potential separation w, at fixed u, is −1/(4(w/4 − u)). -/
theorem transfer_coefficient_log_sensitivity_to_separation (u w ga : ℝ) (hu : 0 < u) (hw : 0 < w) (hne : w / 4 - u ≠ 0) (hne1 : ga ≠ 0)
    (hne2 : 4 * (w / 4 - u) ≠ 0) (ega : ga = tanh u / (w / 4 - u)) :
    deriv (fun w ↦ tanh u / (w / 4 - u)) w / ga = (-1) / (4 * (w / 4 - u)) := by
  subst ega
  have hder : HasDerivAt (fun w ↦ tanh u / (w / 4 - u)) _ w :=
    (hasDerivAt_const _ (tanh u)).fun_div (((hasDerivAt_id' _).div_const 4).sub_const u) hne
  rw [hder.deriv]
  grind

/-- For the capacitance ratio gc = sinh u/(w/4 − u), the relative change of gc per unit change of u, at fixed w, is coth u + 1/(w/4 − u). -/
theorem helmholtz_capacitance_log_sensitivity_to_u (u w gc : ℝ) (hu : 0 < u) (hw : 0 < w) (hne : w / 4 - u ≠ 0) (hne1 : gc ≠ 0)
    (egc : gc = sinh u / (w / 4 - u)) :
    deriv (fun u ↦ sinh u / (w / 4 - u)) u / gc = cosh u / sinh u + 1 / (w / 4 - u) := by
  subst egc
  have hder : HasDerivAt (fun u ↦ sinh u / (w / 4 - u)) _ u :=
    (hasDerivAt_id' _).sinh.fun_div ((hasDerivAt_id' _).const_sub (w / 4)) hne
  rw [hder.deriv]
  grind

end FrumkinCorrectedReductionOfAnAnion
